import Mathlib

/-!
# Energy transfer and outward velocity in two-collision sputtering

An ion of mass a moves along the inward normal of a flat surface with speed v₀. It collides with one target atom and then with a second one. Both atoms have mass b and are at rest until struck, and the collisions are elastic and nonrelativistic. The ion loses no energy between them.

In a head-on collision the ion's velocity is multiplied by −kap, and sig² is the fraction of its kinetic energy that passes to the atom.

For collisions in any direction, k = b/a is the mass ratio, and r is the ion's speed after the first collision in units of v₀/(1 + k). The cosine of the angle between the outward normal and the ion's direction after the first collision, taken in the centre-of-mass frame of that collision, is (1 + k² − r²)/(2k).
-/

open Real

namespace EnergyTransferAndOutwardVelocityIn

/-- The fraction kap²·sig² of the ion's initial energy that the second atom receives after two head-on collisions equals g(1 − g), where g = 4ab/(a + b)². -/
theorem two_head_on_collisions_energy_fraction (a b kap sig : ℝ) (ha : 0 < a) (hb : 0 < b) (ekap : kap = (b - a) / (a + b))
    (esig : sig = 2 * √(a * b) / (a + b)) :
    kap ^ 2 * sig ^ 2 = 4 * a * b / (a + b) ^ 2 * (1 - 4 * a * b / (a + b) ^ 2) := by
  subst esig ekap
  field_simp
  rw [Real.sq_sqrt (by positivity)]
  ring

/-- The upper bound on the second atom's outward normal velocity, in units of v₀/(1 + k)², is k times the cosine of the angle to the outward normal, minus 1, plus r. With this cosine expressed through r, the bound equals (k² − (r − 1)²)/2. -/
theorem outward_velocity_bound_from_ion_speed (k r : ℝ) (hk : 0 < k) (hr : 0 < r) :
    k * ((1 + k ^ 2 - r ^ 2) / (2 * k)) - 1 + r = (k ^ 2 - (r - 1) ^ 2) / 2 := by
  field_simp
  ring

end EnergyTransferAndOutwardVelocityIn
